import Mathlib

/-!
# Precursor flux at the centre of an impinging jet with first-order surface kinetics

A steady laminar jet carries a dilute precursor (incoming concentration c∞, diffusivity D) onto a flat wafer. In the stagnation region the outer radial velocity is a·r at radius r; the strain rate a is written aa, and y stands for √a. The mass-transfer coefficient is k = k0·√a, where k0 = D·Sh/√ν is independent of a (Sh is the Sherwood number, ν the kinematic viscosity). The wafer consumes precursor at a first-order rate with surface rate constant kₛ, written kk.

The theorems take as a premise that transport and reaction act as resistances in series, so the flux J obeys J/c∞ = 1/(1/k + 1/kₛ). Jy and Ja both denote J/c∞, expressed through y and aa respectively. The Damköhler number Da = kₛ/k appears as kk/(k0·y) or kk/(k0·√aa). The quantities y, aa, kk and k0 are positive.
-/

open Real

namespace PrecursorFluxAtTheCentreOf

/-- With transport and surface reaction in series, the flux per unit incoming concentration is J/c∞ = kₛ/(1 + Da), where Da = kₛ/k. -/
theorem flux_in_terms_of_damkohler_number (y kk k0 Jy : ℝ) (hy : 0 < y) (hkk : 0 < kk) (hk0 : 0 < k0)
    (eJy : Jy = 1 / (1 / (k0 * y) + 1 / kk)) :
    Jy = kk / (1 + kk / (k0 * y)) := by
  subst eJy
  field_simp
  ring

/-- At fixed k0 and kₛ, the logarithmic sensitivity of the flux to the strain rate, (a/J)·∂J/∂a, equals Da/(2(1 + Da)), where Da = kₛ/(k0·√a). -/
theorem strain_rate_sensitivity_of_flux (aa kk k0 Ja : ℝ) (haa : 0 < aa) (hkk : 0 < kk) (hk0 : 0 < k0)
    (eJa : Ja = 1 / (1 / (k0 * √aa) + 1 / kk)) :
    aa * deriv (fun aa ↦ 1 / (1 / (k0 * √aa) + 1 / kk)) aa / Ja = kk / (k0 * √aa) / (2 * (1 + kk / (k0 * √aa))) := by
  subst eJa
  have hder : HasDerivAt (fun aa ↦ 1 / (1 / (k0 * √aa) + 1 / kk)) _ aa :=
    (hasDerivAt_const _ 1).fun_div (((hasDerivAt_const _ 1).fun_div (((hasDerivAt_id' _).sqrt (by positivity)).const_mul k0) (by positivity)).add_const (1 / kk)) (by positivity)
  rw [hder.deriv]
  field_simp
  rw [Real.sq_sqrt (by positivity)]
  ring

end PrecursorFluxAtTheCentreOf
